import Mathlib

/-!
# Self-diffusion from a colour field at zero total momentum: the factor (N−1)/N

An even number n of identical classical atoms at temperature T, with zero total momentum, carry colours cᵢ = ±1, half of each sign. A weak constant force cᵢ·Fs along x drives the current J = Σcᵢvᵢ (vᵢ: x velocity). Write th = k_BT. Cs is the equilibrium autocorrelation ⟨vᵢ(t)vᵢ(0)⟩; its time integral is the self-diffusion coefficient Ds. Zero momentum makes the correlation between distinct atoms −Cs/(n−1), and cᵢcⱼ summed over i ≠ j is −n. The response coefficient chis is the long-time mean of J per unit field in the weak-field limit. Linear response gives chis = n²/(n−1)·Ds/th, taken as a hypothesis. Wrongly discarding distinct-atom correlations gives the estimate th·chis/n for Ds. For runs long compared with the decay time of Cs, the time-averaged current has variance approximately 2·th·chis divided by the run length; tstars is a particular run length.
-/

open Real

namespace SelfDiffusionFromAColourField

/-- For positive Cs, the self term n·Cs and the distinct-atom term (−n)·(−Cs/(n−1)) of the colour-current autocorrelation add up to n²·Cs/(n−1). -/
theorem self_plus_distinct_terms_of_current_correlation (n Cs : ℝ) (hn : 0 < n) (hCs : 0 < Cs) (hne : n - 1 ≠ 0) :
    n * Cs + (-n) * ((-Cs) / (n - 1)) = n ^ 2 * Cs / (n - 1) := by
  field_simp
  ring

/-- Given chis = n²/(n−1)·Ds/th, the estimate th·chis/n, which discards correlations between distinct atoms, has the relative error 1/(n−1) with respect to the self-diffusion coefficient Ds. -/
theorem relative_bias_from_discarding_distinct_correlations (n th Ds chis : ℝ) (hn : 0 < n) (hth : 0 < th) (hDs : 0 < Ds) (hne : n - 1 ≠ 0)
    (echis : chis = n ^ 2 / (n - 1) * Ds / th) :
    (th * chis / n - Ds) / Ds = 1 / (n - 1) := by
  subst echis
  field_simp
  ring

/-- Given chis = n²/(n−1)·Ds/th and the run length tstars = 2(n−1)³/(n²·Ds)·(th/Fs)², the long-run variance expression 2·th·chis/tstars divided by the squared mean current (chis·Fs)² equals 1/(n−1)², the square of the relative bias. -/
theorem relative_variance_equals_squared_bias_at_crossover_run_length (n th Fs Ds chis tstars : ℝ) (hn : 0 < n) (hth : 0 < th) (hFs : 0 < Fs) (hDs : 0 < Ds)
    (hne : n - 1 ≠ 0) (hne1 : (chis * Fs) ^ 2 ≠ 0) (hne2 : tstars ≠ 0)
    (hne3 : (n - 1) ^ 2 ≠ 0) (echis : chis = n ^ 2 / (n - 1) * Ds / th)
    (etstars : tstars = 2 * (n - 1) ^ 3 / (n ^ 2 * Ds) * (th / Fs) ^ 2) :
    2 * th * chis / tstars / (chis * Fs) ^ 2 = 1 / (n - 1) ^ 2 := by
  subst etstars echis
  field_simp

end SelfDiffusionFromAColourField
